import Mathlib

/-!
# Tunnel magnetoresistance of a pillar with a conducting sidewall residue

A magnetic tunnel junction forms a circular pillar of diameter D with a barrier of thickness t. A thin ohmic residue of thickness d and effective resistivity rho surrounds the barrier edge and connects the same two equipotential electrodes. Its conductance GSs does not depend on the magnetic state and adds to that of the barrier. The clean barrier has the resistance-area product RA and the conductance GPs, both for parallel magnetizations. The magnetoresistance is the resistance difference between the antiparallel and parallel states divided by the parallel resistance; it is T for the clean pillar and Tsh for the pillar with residue. The shunt ratio q is the residue conductance divided by the parallel-state barrier conductance, GSs/GPs. The ratio r = 1/(1 + q) is the apparent resistance-area product with residue divided by RA.
-/

open Real

namespace TunnelMagnetoresistanceOfAPillarWith

/-- With barrier and thin residue conducting in parallel, the magnetoresistance of the pillar is the clean value T divided by 1 + (1 + T)·4·RA·d/(rho·t·D). -/
theorem shunted_magnetoresistance_eq (D d t rho RA T GPs GSs Tsh : ℝ) (hD : 0 < D) (hd : 0 < d) (ht : 0 < t) (hrho : 0 < rho)
    (hRA : 0 < RA) (hT : 0 < T) (eGPs : GPs = π * D ^ 2 / (4 * RA))
    (eGSs : GSs = π * D * d / (rho * t))
    (eTsh : Tsh = (GPs + GSs) / (GPs / (1 + T) + GSs) - 1) :
    Tsh = T / (1 + (1 + T) * 4 * RA * d / (rho * t * D)) := by
  subst eTsh eGSs eGPs
  field_simp
  ring

/-- The derivative of the shunted magnetoresistance with respect to the shunt ratio q, taken at q = 0, is −T(1 + T). -/
theorem deriv_magnetoresistance_at_zero_shunt (T : ℝ) (hT : 0 < T) (hne : 1 + (1 + T) * 0 ≠ 0) :
    deriv (fun q ↦ T / (1 + (1 + T) * q)) 0 = (-T) * (1 + T) := by
  have hder : HasDerivAt (fun q ↦ T / (1 + (1 + T) * q)) _ 0 :=
    (hasDerivAt_const _ T).fun_div (((hasDerivAt_id' _).const_mul (1 + T)).const_add 1) (by positivity)
  rw [hder.deriv]
  ring

/-- Substituting q = 1/r − 1 into the shunted magnetoresistance T/(1 + (1 + T)q) gives T·r/(1 + T − T·r). -/
theorem magnetoresistance_in_terms_of_resistance_area_ratio (T r : ℝ) (hT : 0 < T) (hr : 0 < r) (hne : 1 + (1 + T) * (1 / r - 1) ≠ 0)
    (hne1 : 1 + T - T * r ≠ 0) :
    T / (1 + (1 + T) * (1 / r - 1)) = T * r / (1 + T - T * r) := by
  grind

/-- The magnetoresistance relative to its clean value, as a function of the resistance-area ratio r, has the derivative 1 + T at r = 1, the point of the clean pillar. -/
theorem deriv_relative_magnetoresistance_at_clean_pillar (T : ℝ) (hT : 0 < T) (hne : 1 + T - T * 1 ≠ 0) :
    deriv (fun r ↦ r / (1 + T - T * r)) 1 = 1 + T := by
  have hder : HasDerivAt (fun r ↦ r / (1 + T - T * r)) _ 1 :=
    (hasDerivAt_id' _).fun_div (((hasDerivAt_id' _).const_mul T).const_sub (1 + T)) (by positivity)
  rw [hder.deriv]
  ring

end TunnelMagnetoresistanceOfAPillarWith
